import Mathlib

/-!
# Collision-induced emission of a model O₂ molecule: spin–orbit mixing and the refractive-index factor

In a model O₂ molecule, a spin–orbit element −Vs (in wavenumbers) mixes the Ω = 0 states of X ³Σg⁻ and b ¹Σg⁺ with coefficient cs, giving levels −Vs·cs and Vs/cs. Through this mixing, collision-induced a→X emission borrows intensity from b→a.

The emitter is a point dipole, with transition moment of magnitude dip, in a small empty spherical cavity of radius r0 inside a transparent, non-magnetic, dispersionless dielectric of refractive index ns. A field Es in the dielectric becomes Ls·Es in the cavity, with Ls = 3ns²/(2ns²+1). At distance r from the centre and angle th to the field, the potential is −Ls·Es·r·cos(th) inside and −Es·(r − β·r0³/r²)·cos(th) outside, β being the dipolar coefficient.

The emission has vacuum wavenumber nus and angular frequency om = 2π·cv·nus; cv is the vacuum speed of light, hb is ħ, and e0 is the vacuum permittivity.
-/

open Real

namespace CollisionInducedEmissionOfAModel

/-- The gap Vs/cs + Vs·cs between the two mixed Ω = 0 levels, multiplied by cs/(1 + cs²), equals the magnitude Vs of the spin–orbit matrix element. -/
theorem spin_orbit_coupling_from_level_gap_and_mixing (cs Vs : ℝ) (hcs : 0 < cs) (hVs : 0 < Vs) :
    (Vs / cs + Vs * cs) * cs / (1 + cs ^ 2) = Vs := by
  field_simp

/-- With Ls = 3ns²/(2ns² + 1) and β = 1 − Ls, the inside and outside expressions for the potential take the same value at the cavity wall r = r0. -/
theorem cavity_potentials_agree_at_wall (ns Es r0 th : ℝ) (hns : 0 < ns) (hEs : 0 < Es) (hr0 : 0 < r0) (hth : 0 < th) :
    (-(3 * ns ^ 2 / (2 * ns ^ 2 + 1))) * Es * r0 * cos th = (-Es) * (r0 - (1 - 3 * ns ^ 2 / (2 * ns ^ 2 + 1)) * r0 ^ 3 / r0 ^ 2) * cos th := by
  field_simp
  ring

/-- The golden-rule product of 2π/hb², the mode density ns³·om²/(π²·cv³), the squared vacuum field times quantisation volume hb·om/(2·e0·ns²), and the direction-averaged term Ls²·dip²/3 equals the refractive-index factor ns·Ls² times 8π²·nus³·dip²/(3·e0·hb). -/
theorem golden_rule_rate_with_refractive_index_factor (ns hb e0 cv dip nus Ls om : ℝ) (hns : 0 < ns) (hhb : 0 < hb) (he0 : 0 < e0)
    (hcv : 0 < cv) (hdip : 0 < dip) (hnus : 0 < nus)
    (eLs : Ls = 3 * ns ^ 2 / (2 * ns ^ 2 + 1)) (eom : om = 2 * π * cv * nus) :
    2 * π / hb ^ 2 * (ns ^ 3 * om ^ 2 / (π ^ 2 * cv ^ 3)) * (hb * om / (2 * e0 * ns ^ 2)) * Ls ^ 2 * dip ^ 2 / 3 = ns * Ls ^ 2 * 8 * π ^ 2 * nus ^ 3 * dip ^ 2 / (3 * e0 * hb) := by
  subst eom eLs
  field_simp
  ring

end CollisionInducedEmissionOfAModel
